import Mathlib

/-!
# Inferring remote Fröhlich coupling from interface-phonon data

An electron lies at depth zz in silicon (relative permittivity s) beside an oxide with one optical phonon mode (relative permittivities: a high-frequency, b static). Retardation and carrier screening are neglected. The interface and transverse optical phonon energies are ts and tt, with rr = (ts/tt)² = (s+b)/(s+a). The squared coupling matrix element at wavenumber q, times the interface area, is G(q) = bb·exp(−2q·zz)/q. The strength is bb = e²·ts·D/(2ε_vac), where D = 1/(s+a) − 1/(s+b), e is the elementary charge and ε_vac the vacuum permittivity.

The couplings ga = G(ka) and gb = G(kb) at distinct wavenumbers ka, kb give zz = ln(ka·ga/(kb·gb))/(2(kb−ka)) and bb = ka·ga·exp(2ka·zz). The quantity yb = (rr−1)·ts/bb equals (2ε_vac/e²)(s+b). The derivatives enter first-order error propagation; each holds the other inputs among ka, kb, ga, gb, ts, tt fixed.
-/

open Real

namespace InferringRemoteFrHlichCouplingFrom

/-- The derivative of the inferred depth with respect to the coupling ga, multiplied by ga, equals 1/(2(kb−ka)). -/
theorem depth_sensitivity_to_relative_change_in_first_coupling (ka kb ga gb : ℝ) (hka : 0 < ka) (hkb : 0 < kb) (hga : 0 < ga) (hgb : 0 < gb)
    (hne : 2 * (kb - ka) ≠ 0) :
    ga * deriv (fun ga ↦ log (ka * ga / (kb * gb)) / (2 * (kb - ka))) ga = 1 / (2 * (kb - ka)) := by
  have hder : HasDerivAt (fun ga ↦ log (ka * ga / (kb * gb)) / (2 * (kb - ka))) _ ga :=
    ((((hasDerivAt_id' _).const_mul ka).div_const (kb * gb)).log (by positivity)).div_const (2 * (kb - ka))
  rw [hder.deriv]
  field_simp

/-- The derivative of the inferred depth with respect to the coupling gb, multiplied by gb, equals −1/(2(kb−ka)). -/
theorem depth_sensitivity_to_relative_change_in_second_coupling (ka kb ga gb : ℝ) (hka : 0 < ka) (hkb : 0 < kb) (hga : 0 < ga) (hgb : 0 < gb)
    (hne : 2 * (kb - ka) ≠ 0) :
    gb * deriv (fun gb ↦ log (ka * ga / (kb * gb)) / (2 * (kb - ka))) gb = (-1) / (2 * (kb - ka)) := by
  have hder : HasDerivAt (fun gb ↦ log (ka * ga / (kb * gb)) / (2 * (kb - ka))) _ gb :=
    (((hasDerivAt_const _ (ka * ga)).fun_div ((hasDerivAt_id' _).const_mul kb) (by positivity)).log (by positivity)).div_const (2 * (kb - ka))
  rw [hder.deriv]
  field_simp
  ring

/-- The relative sensitivity (ga/bb)·∂bb/∂ga of the inferred strength, including its dependence on ga through the inferred depth, equals kb/(kb−ka). -/
theorem relative_sensitivity_of_strength_to_first_coupling (ka kb ga gb zz bb : ℝ) (hka : 0 < ka) (hkb : 0 < kb) (hga : 0 < ga) (hgb : 0 < gb)
    (hne : 2 * (kb - ka) ≠ 0) (hne1 : kb - ka ≠ 0)
    (ezz : zz = log (ka * ga / (kb * gb)) / (2 * (kb - ka)))
    (ebb : bb = ka * ga * exp (2 * ka * zz)) :
    ga * deriv (fun ga ↦ ka * ga * exp (2 * ka * (log (ka * ga / (kb * gb)) / (2 * (kb - ka))))) ga / bb = kb / (kb - ka) := by
  subst ebb ezz
  have hder : HasDerivAt (fun ga ↦ ka * ga * exp (2 * ka * (log (ka * ga / (kb * gb)) / (2 * (kb - ka))))) _ ga :=
    ((hasDerivAt_id' _).const_mul ka).fun_mul ((((((hasDerivAt_id' _).const_mul ka).div_const (kb * gb)).log (by positivity)).div_const (2 * (kb - ka))).const_mul (2 * ka)).exp
  rw [hder.deriv]
  field_simp
  ring

/-- The relative sensitivity (gb/bb)·∂bb/∂gb of the inferred strength, which depends on gb through the inferred depth, equals −ka/(kb−ka). -/
theorem relative_sensitivity_of_strength_to_second_coupling (ka kb ga gb zz bb : ℝ) (hka : 0 < ka) (hkb : 0 < kb) (hga : 0 < ga) (hgb : 0 < gb)
    (hne : 2 * (kb - ka) ≠ 0) (hne1 : kb - ka ≠ 0)
    (ezz : zz = log (ka * ga / (kb * gb)) / (2 * (kb - ka)))
    (ebb : bb = ka * ga * exp (2 * ka * zz)) :
    gb * deriv (fun gb ↦ ka * ga * exp (2 * ka * (log (ka * ga / (kb * gb)) / (2 * (kb - ka))))) gb / bb = (-ka) / (kb - ka) := by
  subst ebb ezz
  have hder : HasDerivAt (fun gb ↦ ka * ga * exp (2 * ka * (log (ka * ga / (kb * gb)) / (2 * (kb - ka))))) _ gb :=
    (((((hasDerivAt_const _ (ka * ga)).fun_div ((hasDerivAt_id' _).const_mul kb) (by positivity)).log (by positivity)).div_const (2 * (kb - ka))).const_mul (2 * ka)).exp.const_mul (ka * ga)
  rw [hder.deriv]
  field_simp
  ring

end InferringRemoteFrHlichCouplingFrom
